import Mathlib

/-!
# Induction law for the oxidation of hydrogen-terminated silicon

Each site of a hydrogen-terminated silicon surface is protected (carrying hydrogen), unprotected (hydrogen lost, no oxygen yet) or oxidised. Sites are independent and all start protected. They pass through two consecutive, irreversible first-order steps: hydrogen loss, with rate constant ka, then oxidation, with rate constant kb. Both constants are positive, independent of time, and here taken to be unequal.

At time t, the probabilities that a site is protected, unprotected or oxidised are, respectively,

hs = exp(−ka·t),
us = ka·(exp(−ka·t) − exp(−kb·t))/(kb − ka),
ths = 1 − (kb·exp(−ka·t) − ka·exp(−kb·t))/(kb − ka).

The last expression is the induction law for the oxidised coverage. The theorems take these three expressions as given, and all derivatives are with respect to t.
-/

open Real

namespace InductionLawForTheOxidationOf

/-- For t > 0, the probability hs that a site is protected has time derivative −ka·hs. -/
theorem protected_probability_satisfies_rate_equation (ka t hs : ℝ) (hka : 0 < ka) (ht : 0 < t) (ehs : hs = exp ((-ka) * t)) :
    deriv (fun t ↦ exp ((-ka) * t)) t = (-ka) * hs := by
  subst ehs
  have hder : HasDerivAt (fun t ↦ exp ((-ka) * t)) _ t :=
    ((hasDerivAt_id' _).const_mul (-ka)).exp
  rw [hder.deriv]
  ring

/-- For t > 0, the probability us that a site is unprotected has time derivative ka·hs − kb·us, the gain from hydrogen loss minus the loss to oxidation. -/
theorem unprotected_probability_satisfies_rate_equation (ka kb t hs us : ℝ) (hka : 0 < ka) (hkb : 0 < kb) (ht : 0 < t) (hne : kb - ka ≠ 0)
    (ehs : hs = exp ((-ka) * t))
    (eus : us = ka * (exp ((-ka) * t) - exp ((-kb) * t)) / (kb - ka)) :
    deriv (fun t ↦ ka * (exp ((-ka) * t) - exp ((-kb) * t)) / (kb - ka)) t = ka * hs - kb * us := by
  subst eus ehs
  have hder : HasDerivAt (fun t ↦ ka * (exp ((-ka) * t) - exp ((-kb) * t)) / (kb - ka)) _ t :=
    ((((hasDerivAt_id' _).const_mul (-ka)).exp.fun_sub ((hasDerivAt_id' _).const_mul (-kb)).exp).const_mul ka).div_const (kb - ka)
  rw [hder.deriv]
  field_simp
  ring

/-- For t > 0, the expressions for the protected, unprotected and oxidised probabilities add up to one. -/
theorem state_probabilities_sum_to_one (ka kb t hs ths us : ℝ) (hka : 0 < ka) (hkb : 0 < kb) (ht : 0 < t) (hne : kb - ka ≠ 0)
    (ehs : hs = exp ((-ka) * t))
    (eths : ths = 1 - (kb * exp ((-ka) * t) - ka * exp ((-kb) * t)) / (kb - ka))
    (eus : us = ka * (exp ((-ka) * t) - exp ((-kb) * t)) / (kb - ka)) :
    hs + us + ths = 1 := by
  subst eus eths ehs
  field_simp
  ring

/-- For t > 0, the oxidised coverage given by the induction law has time derivative kb·us. -/
theorem oxidised_coverage_satisfies_rate_equation (ka kb t us : ℝ) (hka : 0 < ka) (hkb : 0 < kb) (ht : 0 < t) (hne : kb - ka ≠ 0)
    (eus : us = ka * (exp ((-ka) * t) - exp ((-kb) * t)) / (kb - ka)) :
    deriv (fun t ↦ 1 - (kb * exp ((-ka) * t) - ka * exp ((-kb) * t)) / (kb - ka)) t = kb * us := by
  subst eus
  have hder : HasDerivAt (fun t ↦ 1 - (kb * exp ((-ka) * t) - ka * exp ((-kb) * t)) / (kb - ka)) _ t :=
    (((((hasDerivAt_id' _).const_mul (-ka)).exp.const_mul kb).fun_sub (((hasDerivAt_id' _).const_mul (-kb)).exp.const_mul ka)).div_const (kb - ka)).const_sub 1
  rw [hder.deriv]
  ring

/-- One plus the time derivative of the oxidised coverage at t = 0 equals one; that is, the oxidation curve starts with zero slope. -/
theorem initial_oxidation_rate_is_zero (ka kb : ℝ) (hka : 0 < ka) (hkb : 0 < kb) (hne : kb - ka ≠ 0) :
    1 + deriv (fun t ↦ 1 - (kb * exp ((-ka) * t) - ka * exp ((-kb) * t)) / (kb - ka)) 0 = 1 := by
  have hder : HasDerivAt (fun t ↦ 1 - (kb * exp ((-ka) * t) - ka * exp ((-kb) * t)) / (kb - ka)) _ 0 :=
    (((((hasDerivAt_id' _).const_mul (-ka)).exp.const_mul kb).fun_sub (((hasDerivAt_id' _).const_mul (-kb)).exp.const_mul ka)).div_const (kb - ka)).const_sub 1
  rw [hder.deriv]
  ring

end InductionLawForTheOxidationOf
